import Mathlib

/-!
# Second-layer nucleation on an island with a strong step-edge barrier

Atoms land on a circular island of fixed radius Rs, Fs of them per unit area and time. They diffuse with coefficient Ds and leave only by stepping down from the outermost row, which has width hs, at the rate vs per atom in that row. The steady density of non-interacting atoms at distance r from the centre is Fs·Rs/(2ks) + Fs·(Rs² − r²)/(4Ds), where ks = hs·vs.

Two atoms that meet form a stable dimer (nucleation). The mean interval between arrivals is dtS, and tauS is the mean residence time of an atom for a strong barrier. The nucleation rate omS applies when tauS is much shorter than dtS and every pair meets. The mean-field rate mfS is the mean number of pairs of non-interacting atoms times the meeting rate Ds/Rs².
-/

open Real

namespace SecondLayerNucleationOnAnIsland

/-- For the given density profile, the outward diffusion current at the island edge equals ks times the density there. -/
theorem density_satisfies_edge_condition (Rs Ds ks Fs : ℝ) (hRs : 0 < Rs) (hDs : 0 < Ds) (hks : 0 < ks) (hFs : 0 < Fs) :
    (-Ds) * deriv (fun r ↦ Fs * Rs / (2 * ks) + Fs * (Rs ^ 2 - r ^ 2) / (4 * Ds)) Rs = ks * (Fs * Rs / (2 * ks) + Fs * (Rs ^ 2 - Rs ^ 2) / (4 * Ds)) := by
  have hder : HasDerivAt (fun r ↦ Fs * Rs / (2 * ks) + Fs * (Rs ^ 2 - r ^ 2) / (4 * Ds)) _ Rs :=
    (((((hasDerivAt_id' _).fun_pow 2).const_sub (Rs ^ 2)).const_mul Fs).div_const (4 * Ds)).const_add (Fs * Rs / (2 * ks))
  rw [hder.deriv]
  field_simp
  ring

/-- With the given expressions for tauS and dtS, the ratio tauS/dtS² equals the nucleation rate omS = π²·Fs²·Rs⁵/(2·hs·vs). -/
theorem nucleation_rate_eq_residence_time_div_interval_sq (Rs Fs hs vs dtS omS tauS : ℝ) (hRs : 0 < Rs) (hFs : 0 < Fs) (hhs : 0 < hs)
    (hvs : 0 < vs) (edtS : dtS = 1 / (π * Rs ^ 2 * Fs))
    (eomS : omS = π ^ 2 * Fs ^ 2 * Rs ^ 5 / (2 * hs * vs))
    (etauS : tauS = Rs / (2 * hs * vs)) :
    tauS / dtS ^ 2 = omS := by
  subst etauS eomS edtS
  field_simp

/-- The mean number of pairs, (tauS/dtS)²/2, times the meeting rate Ds/Rs² equals the mean-field rate mfS = π²·Ds·Fs²·Rs⁴/(8·hs²·vs²). -/
theorem mean_field_rate_eq_pairs_times_meeting_rate (Rs Ds Fs hs vs dtS mfS tauS : ℝ) (hRs : 0 < Rs) (hDs : 0 < Ds) (hFs : 0 < Fs)
    (hhs : 0 < hs) (hvs : 0 < vs) (edtS : dtS = 1 / (π * Rs ^ 2 * Fs))
    (emfS : mfS = π ^ 2 * Ds * Fs ^ 2 * Rs ^ 4 / (8 * hs ^ 2 * vs ^ 2))
    (etauS : tauS = Rs / (2 * hs * vs)) :
    (tauS / dtS) ^ 2 / (2 * Rs ^ 2 / Ds) = mfS := by
  subst etauS emfS edtS
  field_simp
  ring

/-- The mean-field rate mfS divided by the nucleation rate omS equals Ds/(4·hs·vs·Rs). -/
theorem mean_field_rate_div_nucleation_rate (Rs Ds Fs hs vs mfS omS : ℝ) (hRs : 0 < Rs) (hDs : 0 < Ds) (hFs : 0 < Fs) (hhs : 0 < hs)
    (hvs : 0 < vs) (emfS : mfS = π ^ 2 * Ds * Fs ^ 2 * Rs ^ 4 / (8 * hs ^ 2 * vs ^ 2))
    (eomS : omS = π ^ 2 * Fs ^ 2 * Rs ^ 5 / (2 * hs * vs)) :
    mfS / omS = Ds / (4 * hs * vs * Rs) := by
  subst eomS emfS
  field_simp
  ring

end SecondLayerNucleationOnAnIsland
